import Mathlib

/-!
# Kinetic energy change under momentum rescaling in surface hopping

In surface hopping, classical nuclei change electronic state at fixed positions, and their momenta are shifted along the nonadiabatic coupling vector so that kinetic plus electronic energy is conserved. The theorems treat three nuclear coordinates with masses m1, m2, m3, momenta p1, p2, p3 before the shift, and coupling vector components d1, d2, d3; all nine are assumed positive. The shift takes p1 to p1 − g·d1, and likewise for the other two coordinates, where g is the real rescaling parameter.

The coefficient As = d1²/(2·m1) + d2²/(2·m2) + d3²/(2·m3) depends on the coupling and the masses. The coefficient Bs = p1·d1/m1 + p2·d2/m2 + p3·d3/m3 is the scalar product of the velocity before the shift with the coupling vector. The quantity dK is the nuclear kinetic energy after the shift minus that before it.
-/

open Real

namespace KineticEnergyChangeUnderMomentumRescaling

/-- Subtracting g times the coupling vector from the momenta changes the kinetic energy by dK = As·g² − Bs·g. -/
theorem kinetic_energy_change_quadratic_in_rescaling (m1 m2 m3 d1 d2 d3 p1 p2 p3 g As Bs dK : ℝ) (hm1 : 0 < m1) (hm2 : 0 < m2) (hm3 : 0 < m3)
    (hd1 : 0 < d1) (hd2 : 0 < d2) (hd3 : 0 < d3) (hp1 : 0 < p1) (hp2 : 0 < p2) (hp3 : 0 < p3)
    (eAs : As = d1 ^ 2 / (2 * m1) + d2 ^ 2 / (2 * m2) + d3 ^ 2 / (2 * m3))
    (eBs : Bs = p1 * d1 / m1 + p2 * d2 / m2 + p3 * d3 / m3)
    (edK : dK = ((p1 - g * d1) ^ 2 - p1 ^ 2) / (2 * m1) + ((p2 - g * d2) ^ 2 - p2 ^ 2) / (2 * m2) + ((p3 - g * d3) ^ 2 - p3 ^ 2) / (2 * m3)) :
    dK = As * g ^ 2 - Bs * g := by
  subst edK eBs eAs
  ring

/-- The shift with g = Bs/(2·As), which removes the velocity component along the coupling vector, changes the kinetic energy by −Bs²/(4·As). -/
theorem kinetic_energy_change_on_removing_parallel_component (m1 m2 m3 d1 d2 d3 p1 p2 p3 As Bs : ℝ) (hm1 : 0 < m1) (hm2 : 0 < m2) (hm3 : 0 < m3)
    (hd1 : 0 < d1) (hd2 : 0 < d2) (hd3 : 0 < d3) (hp1 : 0 < p1) (hp2 : 0 < p2) (hp3 : 0 < p3)
    (eAs : As = d1 ^ 2 / (2 * m1) + d2 ^ 2 / (2 * m2) + d3 ^ 2 / (2 * m3))
    (eBs : Bs = p1 * d1 / m1 + p2 * d2 / m2 + p3 * d3 / m3) :
    ((p1 - Bs / (2 * As) * d1) ^ 2 - p1 ^ 2) / (2 * m1) + ((p2 - Bs / (2 * As) * d2) ^ 2 - p2 ^ 2) / (2 * m2) + ((p3 - Bs / (2 * As) * d3) ^ 2 - p3 ^ 2) / (2 * m3) = (-Bs ^ 2) / (4 * As) := by
  subst eBs eAs
  field_simp
  ring

/-- The shift with g = Bs/As, which reverses the velocity component along the coupling vector, leaves the kinetic energy unchanged. -/
theorem kinetic_energy_unchanged_on_reversing_parallel_component (m1 m2 m3 d1 d2 d3 p1 p2 p3 As Bs : ℝ) (hm1 : 0 < m1) (hm2 : 0 < m2) (hm3 : 0 < m3)
    (hd1 : 0 < d1) (hd2 : 0 < d2) (hd3 : 0 < d3) (hp1 : 0 < p1) (hp2 : 0 < p2) (hp3 : 0 < p3)
    (eAs : As = d1 ^ 2 / (2 * m1) + d2 ^ 2 / (2 * m2) + d3 ^ 2 / (2 * m3))
    (eBs : Bs = p1 * d1 / m1 + p2 * d2 / m2 + p3 * d3 / m3) :
    ((p1 - Bs / As * d1) ^ 2 - p1 ^ 2) / (2 * m1) + ((p2 - Bs / As * d2) ^ 2 - p2 ^ 2) / (2 * m2) + ((p3 - Bs / As * d3) ^ 2 - p3 ^ 2) / (2 * m3) = 0 := by
  subst eBs eAs
  field_simp
  ring

end KineticEnergyChangeUnderMomentumRescaling
